import Mathlib

/-!
# Absorption-limited harmonic flux, critical ionisation and focal phase mismatch

An undepleted pump of wavelength λ generates its harmonic of order qq and angular frequency Om in a uniform gas with ionised fraction et. Neutral molecules (density nn, dipole amplitude modulus dd, absorption cross-section sg) emit, absorb and refract; free electrons only refract. The harmonic is a plane wave with slowly varying envelope, and refractive indices are near 1. cc, e0, hb are c, ε₀, ħ.

dns > 0 is the neutral gas's index at the pump minus that at the harmonic, at reference density N₀. For electrons at density N₀ this difference is −cs, where cs = N₀rₑλ²(1−1/qq²)/(2π) and rₑ is the classical electron radius.

On a Gaussian pump's axis, u = z/z_R is the position from the focus in Rayleigh lengths. The dipole carries qq times the pump phase plus the intensity-dependent phase −AA/(1+u²).
-/

open Real

namespace AbsorptionLimitedHarmonicFluxCriticalIonisation

/-- The factor ε₀c/(2ħΩ), which converts squared field amplitude to photon flux, times the square of the source strength κ·nn·dd, with Ω = Om and κ = Ω/(2ε₀c), equals Ω·nn²·dd²/(8ε₀cħ). -/
theorem harmonic_flux_prefactor (Om cc e0 hb dd nn : ℝ) (hOm : 0 < Om) (hcc : 0 < cc) (he0 : 0 < e0) (hhb : 0 < hb)
    (hdd : 0 < dd) (hnn : 0 < nn) :
    e0 * cc / (2 * hb * Om) * (Om / (2 * e0 * cc)) ^ 2 * nn ^ 2 * dd ^ 2 = Om * nn ^ 2 * dd ^ 2 / (8 * e0 * cc * hb) := by
  field_simp
  ring

/-- The flux prefactor times 4L_a², where L_a = 1/(sg·nn) is the absorption length, equals Om·dd²/(2ε₀cħ·sg²). This expression, called the absorption limit, does not contain the neutral density. -/
theorem absorption_limit_independent_of_density (Om cc e0 hb dd sg nn : ℝ) (hOm : 0 < Om) (hcc : 0 < cc) (he0 : 0 < e0) (hhb : 0 < hb)
    (hdd : 0 < dd) (hsg : 0 < sg) (hnn : 0 < nn) :
    Om * nn ^ 2 * dd ^ 2 / (8 * e0 * cc * hb) * 4 * (1 / (sg * nn)) ^ 2 = Om * dd ^ 2 / (2 * e0 * cc * hb * sg ^ 2) := by
  field_simp
  ring

/-- At total density N₀, the pump–harmonic index difference of the partly ionised gas, (1 − et)·dns − et·cs, equals dns·(1 − et/η_cr), where η_cr = 1/(1 + cs/dns) is the critical ionisation. -/
theorem index_difference_in_terms_of_critical_ionisation (dns cs et : ℝ) (hdns : 0 < dns) (hcs : 0 < cs) (het : 0 < et) :
    (1 - et) * dns - et * cs = dns * (1 - et / (1 / (1 + cs / dns))) := by
  field_simp
  ring

/-- The numerator 2·AA·u − qq·(1 + u²) of the on-axis mismatch due to the dipole and Gouy phases, whose denominator is z_R(1 + u²)², equals −(qq − AA)(1 + u²) − AA·(1 − u)². -/
theorem focal_mismatch_numerator_decomposition (qq AA u : ℝ) (hqq : 0 < qq) (hAA : 0 < AA) :
    2 * AA * u - qq * (1 + u ^ 2) = (-(qq - AA)) * (1 + u ^ 2) - AA * (1 - u) ^ 2 := by
  ring

end AbsorptionLimitedHarmonicFluxCriticalIonisation
